import Mathlib

/-!
# Rescaled memory kernel and discontinuous transition line of the F12 glass model

In the F12 model of the glass transition, a normalised correlator φ(t) with φ(0) = 1 obeys τφ̇(t) + φ(t) + ∫₀ᵗ m(t−s)φ̇(s) ds = 0, where τ > 0. The memory kernel is m = F(φ) = v1·φ + v2·φ², with dimensionless couplings v1 and v2. The long-time limit of φ solves the plateau equation f/(1−f) = F(f); a positive limit means a glass. For a root f < 1, the rescaled correlator psi is defined by φ = f + (1−f)·psi. It obeys the same form of equation with the rescaled kernel (1−f)[F(φ) − F(f)]. The discontinuous transition line is parametrised by lam, which is one minus the critical plateau: v1 = (2·lam−1)/lam², v2 = 1/lam² and f = 1−lam, with 1/2 ≤ lam < 1.
-/

open Real

namespace RescaledMemoryKernelAndDiscontinuousTransition

/-- For positive v1, v2, f and psi, the rescaled kernel (1−f)[F(f + (1−f)·psi) − F(f)] is the sum of a term linear in psi, with coupling (1−f)²(v1 + 2·v2·f), and a term quadratic in psi, with coupling (1−f)³·v2. -/
theorem rescaled_kernel_has_f12_form (v1 v2 f psi : ℝ) (hv1 : 0 < v1) (hv2 : 0 < v2) (hf : 0 < f) (hpsi : 0 < psi) :
    (1 - f) * (v1 * (f + (1 - f) * psi) + v2 * (f + (1 - f) * psi) ^ 2 - v1 * f - v2 * f ^ 2) = (1 - f) ^ 2 * (v1 + 2 * v2 * f) * psi + (1 - f) ^ 3 * v2 * psi ^ 2 := by
  ring

/-- For lam > 0, the value f = 1−lam satisfies the plateau equation f/(1−f) = v1·f + v2·f² with the couplings v1 = (2·lam−1)/lam² and v2 = 1/lam². -/
theorem critical_plateau_solves_plateau_equation (lam : ℝ) (hlam : 0 < lam) (hne : 1 - (1 - lam) ≠ 0) :
    (1 - lam) / (1 - (1 - lam)) = (2 * lam - 1) / lam ^ 2 * (1 - lam) + (1 - lam) ^ 2 / lam ^ 2 := by
  field_simp
  ring

/-- For lam > 0, the rescaled linear coupling (1−f)²(v1 + 2·v2·f) equals 1 at v1 = (2·lam−1)/lam², v2 = 1/lam² and f = 1−lam. -/
theorem rescaled_linear_coupling_eq_one_on_discontinuous_line (lam : ℝ) (hlam : 0 < lam) :
    lam ^ 2 * ((2 * lam - 1) / lam ^ 2 + 2 * (1 - lam) / lam ^ 2) = 1 := by
  field_simp
  ring

end RescaledMemoryKernelAndDiscontinuousTransition
